import Mathlib

/-!
# Coupled interface phonons of a thin sheet between polar half-spaces

A sheet of thickness W and constant relative permittivity ε_s > 0 lies between identical polar half-spaces with undamped permittivity ε_∞ + (ε_0 − ε_∞)ω_T²/(ω_T² − ω²), where ε_0 > ε_∞ > 0. The fields are electrostatic, and the interface modes have in-plane wavevector q > 0 and an even or odd potential across the sheet.

The symbols are s = ε_s/ε_∞, t = tanh(qW/2), y = exp(−qW), so that t = (1 − y)/(1 + y), and r = ε_0/ε_∞ − 1. The reduced squared frequency is u = (ω² − ω_T²)/(ω_L² − ω_T²) with ω_L² = (1 + r)ω_T². The boundary conditions give u = 1/(1 + st) for the even mode and u = t/(t + s) for the odd mode. A single interface has u = 1/(1 + s).
-/

open Real

namespace CoupledInterfacePhononsOfAThin

/-- The reduced squared frequency of the odd mode at permittivity ratio s equals one minus that of the even mode at ratio 1/s, for the same t. -/
theorem odd_mode_eq_one_sub_even_mode_at_inverse_permittivity_ratio (s t : ℝ) (hs : 0 < s) (ht : 0 < t) :
    t / (t + s) = 1 - 1 / (1 + t / s) := by
  field_simp
  ring

/-- The even mode's linear law for small qW, 1 − s·qW/2, takes the single-interface value 1/(1 + s) at qW = 2/(1 + s). -/
theorem even_linear_law_meets_single_interface_value (s : ℝ) (hs : 0 < s) :
    1 - s * (2 / (1 + s)) / 2 = 1 / (1 + s) := by
  field_simp
  ring

/-- The odd mode's linear law for small qW, qW/(2s), takes the single-interface value 1/(1 + s) at qW = 2s/(1 + s). -/
theorem odd_linear_law_meets_single_interface_value (s : ℝ) (hs : 0 < s) :
    2 * s / (1 + s) / (2 * s) = 1 / (1 + s) := by
  field_simp

/-- At fixed t, the derivative of the even mode's reduced squared frequency with respect to the permittivity ratio s at s = 0 is −t. -/
theorem even_mode_deriv_in_permittivity_ratio_at_zero (t : ℝ) (ht : 0 < t) (hne : 1 + 0 * t ≠ 0) :
    deriv (fun s ↦ 1 / (1 + s * t)) 0 = -t := by
  have hder : HasDerivAt (fun s ↦ 1 / (1 + s * t)) _ 0 :=
    (hasDerivAt_const _ 1).fun_div (((hasDerivAt_id' _).mul_const t).const_add 1) (by positivity)
  rw [hder.deriv]
  ring

/-- At fixed t, the derivative of the odd mode's reduced squared frequency with respect to the permittivity ratio s at s = 0 is −1/t. -/
theorem odd_mode_deriv_in_permittivity_ratio_at_zero (t : ℝ) (ht : 0 < t) (hne : t + 0 ≠ 0) :
    deriv (fun s ↦ t / (t + s)) 0 = (-1) / t := by
  have hder : HasDerivAt (fun s ↦ t / (t + s)) _ 0 :=
    (hasDerivAt_const _ t).fun_div ((hasDerivAt_id' _).const_add t) (by positivity)
  rw [hder.deriv]
  field_simp
  ring

/-- At fixed u, the derivative of the frequency ratio ω/ω_T = √(1 + ru) with respect to r = ε_0/ε_∞ − 1 at r = 0 is u/2. -/
theorem frequency_ratio_deriv_in_oscillator_strength_at_zero (u : ℝ) (hu : 0 < u) :
    deriv (fun r ↦ √(1 + r * u)) 0 = u / 2 := by
  have hder : HasDerivAt (fun r ↦ √(1 + r * u)) _ 0 :=
    (((hasDerivAt_id' _).mul_const u).const_add 1).sqrt (by positivity)
  rw [hder.deriv]
  norm_num

end CoupledInterfacePhononsOfAThin
